import Mathlib

/-!
# Spin accumulation profile in a normal metal layer

A precessing ferromagnetic film pumps spin into an adjacent diffusive, nonmagnetic metal layer. The layer has thickness d, and x is the distance from its interface with the film, so the layer fills 0 < x < d. The length l is the spin diffusion length of the metal. Precession is slow compared with spin relaxation, spin precession inside the metal is neglected, and no spin leaves through the outer face x = d. The spin accumulation, the vector difference of the spin chemical potentials, is then a vector independent of x times the dimensionless profile cosh((d − x)/l)/sinh(d/l). The spin current density is proportional to minus the derivative of the accumulation with respect to x. The theorems evaluate the derivative of the profile at the two faces of the layer.
-/

open Real

namespace SpinAccumulationProfileInANormal

/-- At the interface with the ferromagnet, x = 0, the derivative of the spin accumulation profile with respect to x is −1/l. -/
theorem spin_profile_slope_at_interface (l d : ℝ) (hl : 0 < l) (hd : 0 < d) :
    deriv (fun x ↦ cosh ((d - x) / l) / sinh (d / l)) 0 = (-1) / l := by
  have hder : HasDerivAt (fun x ↦ cosh ((d - x) / l) / sinh (d / l)) _ 0 :=
    (((hasDerivAt_id' _).const_sub d).div_const l).cosh.div_const (sinh (d / l))
  rw [hder.deriv]
  field_simp
  ring

/-- At the outer face of the metal layer, x = d, the derivative of the spin accumulation profile with respect to x is zero. -/
theorem spin_profile_slope_zero_at_outer_face (l d : ℝ) (hl : 0 < l) (hd : 0 < d) :
    deriv (fun x ↦ cosh ((d - x) / l) / sinh (d / l)) d = 0 := by
  have hder : HasDerivAt (fun x ↦ cosh ((d - x) / l) / sinh (d / l)) _ d :=
    (((hasDerivAt_id' _).const_sub d).div_const l).cosh.div_const (sinh (d / l))
  rw [hder.deriv]
  norm_num

end SpinAccumulationProfileInANormal
